import Mathlib

/-!
# Slip flow of an ideal gas in a long round tube

An ideal gas of viscosity mu flows steadily, slowly and isothermally through a long round tube of radius a. G = −dp/dz > 0 is the pressure drop per unit length along the axial coordinate z, and r is the distance from the axis. The gas velocity u obeys the slip condition u(a) = −s·du/dr at the wall, where s is the slip length. Slip multiplies the no-slip volume flow, which is proportional to a⁴, by 1 + 4s/a.

For estimating inertia, the pressure at z is taken as linear, pz = p1 − G·z, with p1 its value at z = 0. ms is the molecular mass and th is the thermal energy k_B·T, so the density is ms·pz/th. Constant mass flow makes the cross-sectional mean velocity uz = kk/pz, where kk is the constant product of pressure and mean velocity.
-/

open Real

namespace SlipFlowOfAnIdealGas

/-- The velocity profile u(r) = G/(4·mu)·(a² − r² + 2as) satisfies the slip condition: its value at the wall r = a equals −s times du/dr there. -/
theorem shifted_parabola_satisfies_slip_condition (a s G mu : ℝ) (ha : 0 < a) (hs : 0 < s) (hG : 0 < G) (hmu : 0 < mu) :
    G / (4 * mu) * (a ^ 2 - a ^ 2 + 2 * a * s) = (-s) * deriv (fun r ↦ G / (4 * mu) * (a ^ 2 - r ^ 2 + 2 * a * s)) a := by
  have hder : HasDerivAt (fun r ↦ G / (4 * mu) * (a ^ 2 - r ^ 2 + 2 * a * s)) _ a :=
    ((((hasDerivAt_id' _).fun_pow 2).const_sub (a ^ 2)).add_const (2 * a * s)).const_mul (G / (4 * mu))
  rw [hder.deriv]
  ring

/-- The factor (1 + s/a)⁴, by which widening a no-slip tube from radius a to a + s multiplies its volume flow, has derivative 4/a with respect to s at s = 0. -/
theorem widened_tube_flow_factor_has_slope_four_over_radius (a : ℝ) (ha : 0 < a) :
    deriv (fun s ↦ (1 + s / a) ^ 4) 0 = 4 / a := by
  have hder : HasDerivAt (fun s ↦ (1 + s / a) ^ 4) _ 0 :=
    (((hasDerivAt_id' _).div_const a).const_add 1).fun_pow 4
  rw [hder.deriv]
  ring

/-- For a pressure falling linearly in z and a mean velocity inversely proportional to the pressure, the inertia term, density times uz times d(uz)/dz, equals (ms·uz²/th)·G. -/
theorem inertia_term_for_linear_pressure_drop (z G p1 th ms kk pz uz : ℝ) (hG : 0 < G) (hp1 : 0 < p1) (hth : 0 < th) (hms : 0 < ms)
    (hkk : 0 < kk) (hne : pz ≠ 0) (hne1 : p1 - G * z ≠ 0) (epz : pz = p1 - G * z)
    (euz : uz = kk / pz) :
    ms * pz / th * uz * deriv (fun z ↦ kk / (p1 - G * z)) z = ms * uz ^ 2 / th * G := by
  subst euz epz
  have hder : HasDerivAt (fun z ↦ kk / (p1 - G * z)) _ z :=
    (hasDerivAt_const _ kk).fun_div (((hasDerivAt_id' _).const_mul G).const_sub p1) hne1
  rw [hder.deriv]
  field_simp
  ring

end SlipFlowOfAnIdealGas
